import Mathlib

/-!
# Settling of a switch's on-resistance through its gate resistor

A field-effect transistor used as a switch is turned on by an ideal voltage step through a gate resistor R. The gate capacitance C is constant, source and drain stay at zero dc potential, and the on-resistance is inversely proportional to the overdrive, the gate voltage minus the threshold. Times are in units of RC.

In the first theorem, x is the permitted fractional excess of the on-resistance over its final value, and r is the total gate step divided by the final overdrive. The settling time is log(r(1 + x)/x) where this is positive.

In the second, a fixed resistor is in series with the switch, which starts off. Here x is the permitted fractional excess of the total resistance, and p is the fixed resistance divided by the final on-resistance. The time from turn-on to settling is log(1 + 1/(x(1 + p))).
-/

open Real

namespace SettlingOfASwitchSOn

/-- The derivative of the settling-time expression log(r(1 + x)/x) with respect to the tolerance x, multiplied by x, is −1/(1 + x). -/
theorem tolerance_mul_deriv_settling_time (x r : ℝ) (hx : 0 < x) (hr : 0 < r) :
    x * deriv (fun x ↦ log (r * (1 + x) / x)) x = (-1) / (1 + x) := by
  have hder : HasDerivAt (fun x ↦ log (r * (1 + x) / x)) _ x :=
    ((((hasDerivAt_id' _).const_add 1).const_mul r).fun_div (hasDerivAt_id' _) (by positivity)).log (by positivity)
  rw [hder.deriv]
  field_simp
  ring

/-- The derivative of the branch's settling time after turn-on with respect to the resistance ratio p, taken at p = 0, is −1/(1 + x). -/
theorem deriv_branch_settling_time_at_zero_series_resistance (x : ℝ) (hx : 0 < x) (hne : x * (1 + 0) ≠ 0) :
    deriv (fun p ↦ log (1 + 1 / (x * (1 + p)))) 0 = (-1) / (1 + x) := by
  have hder : HasDerivAt (fun p ↦ log (1 + 1 / (x * (1 + p)))) _ 0 :=
    (((hasDerivAt_const _ 1).fun_div (((hasDerivAt_id' _).const_add 1).const_mul x) (by positivity)).const_add 1).log (by positivity)
  rw [hder.deriv]
  field_simp
  ring

end SettlingOfASwitchSOn
